import Mathlib

/-!
# Curvature test for the 1/E model of oxide breakdown with a thickness spread

Three groups of N capacitors are stressed to breakdown at nominal fields ff(1−q), ff and ff(1+q), where ff is the central field and q the field step divided by ff. The logarithm of the Weibull lifetime scale is A + gg/E in the 1/E model, with acceleration constant gg, and B − κE in the E model. The test statistic D combines the group means of log lifetime with weights 1, −2, 1. Its expectation is C in the 1/E model and zero in the E model; C must be at least z standard errors.

Oxide thickness scatters independently with relative standard deviation s and affects lifetime only through the field. In the E model with κ = gg/ff², this adds (s·gg/ff)²((1−q)² + 4 + (1+q)²) to N·var D, to second order in s. The required N rises by z²/C² times this amount.
-/

open Real

namespace CurvatureTestForTheEModel

/-- For positive ff, gg and q with q ≠ 1, the second difference of the 1/E term gg/E over the fields ff(1−q), ff and ff(1+q) equals 2·gg·q²/(ff(1−q²)). This is the curvature signal C. -/
theorem inverse_field_second_difference (ff gg q : ℝ) (hff : 0 < ff) (hgg : 0 < gg) (hq : 0 < q) (hne : ff * (1 - q) ≠ 0)
    (hne1 : ff * (1 - q ^ 2) ≠ 0) :
    gg / (ff * (1 - q)) - 2 * gg / ff + gg / (ff * (1 + q)) = 2 * gg * q ^ 2 / (ff * (1 - q ^ 2)) := by
  grind

/-- For q > 0, the weighted sum of squared relative fields (1−q)² + 4 + (1+q)², times the square of (1−q²)/(2q²), equals (3+q²)(1−q²)²/(2q⁴). With (1−q²)/(2q²) standing for gg/(ff·C), this is the factor multiplying z²s² in the extra sample size when the error is taken from the E model. -/
theorem e_model_extra_sample_size_factor (q : ℝ) (hq : 0 < q) :
    ((1 - q) ^ 2 + 4 + (1 + q) ^ 2) * ((1 - q ^ 2) / (2 * q ^ 2)) ^ 2 = (3 + q ^ 2) * (1 - q ^ 2) ^ 2 / (2 * q ^ 4) := by
  ring

end CurvatureTestForTheEModel
